import Mathlib

/-!
# Mean capture time of an oxide defect under rapidly alternating gate bias

An oxide defect captures a charge carrier by the path 1 ⇌ 2′ → 2, with a metastable state 2′. The gate bias alternates between a high level, held for the fraction d of each period, and a low level. Transitions are Markovian, and their rates follow the bias instantaneously.

A, B and C are the time-averaged rates over a period for 1 → 2′, 2′ → 1 and 2′ → 2. At the high level these rates are aS, bS and cS; bLS is the rate of 2′ → 1 at the low level.

The mean time from state 1 to the first arrival in 2 is taken as (A + B + C)/(A·C) in the limit of short periods, and as (aS + bS + cS)/(aS·cS) under constant high bias.
-/

open Real

namespace MeanCaptureTimeOfAnOxide

/-- The mean number of attempts, (B + C)/C, times the mean duration of an attempt, 1/A + 1/(B + C), equals the short-period mean capture time (A + B + C)/(A·C). -/
theorem attempts_times_attempt_duration_eq_mean_capture_time (A B C : ℝ) (hA : 0 < A) (hB : 0 < B) (hC : 0 < C) :
    (B + C) / C * (1 / A + 1 / (B + C)) = (A + B + C) / (A * C) := by
  field_simp
  ring

/-- If all three rates vanish at the low level, the short-period formula gives the mean capture time under constant high bias divided by d. -/
theorem capture_time_frozen_at_low_bias_eq_constant_bias_time_div_duty (d aS bS cS : ℝ) (hd : 0 < d) (haS : 0 < aS) (hbS : 0 < bS) (hcS : 0 < cS) :
    (d * aS + d * bS + d * cS) / (d * aS * d * cS) = (aS + bS + cS) / (aS * cS) / d := by
  field_simp

/-- Let the rate of 1 → 2′ vanish at the low level and the rate of 2′ → 2 be cS at both levels. The ratio of the short-period mean capture time to the constant-high-bias time divided by d is then d + (1 − d)·(bLS + cS)/(aS + bS + cS). -/
theorem capture_time_ratio_to_duty_scaled_estimate (d aS bS cS bLS : ℝ) (hd : 0 < d) (haS : 0 < aS) (hbS : 0 < bS) (hcS : 0 < cS)
    (hbLS : 0 < bLS) :
    d * ((d * aS + d * bS + (1 - d) * bLS + cS) / (d * aS * cS)) / ((aS + bS + cS) / (aS * cS)) = d + (1 - d) * (bLS + cS) / (aS + bS + cS) := by
  field_simp
  ring

/-- For the same rates, the ratio d + (1 − d)·(bLS + cS)/(aS + bS + cS) differs from 1 by (1 − d)·(bLS − aS − bS)/(aS + bS + cS). -/
theorem capture_time_ratio_sub_one (d aS bS cS bLS : ℝ) (hd : 0 < d) (haS : 0 < aS) (hbS : 0 < bS) (hcS : 0 < cS)
    (hbLS : 0 < bLS) :
    d + (1 - d) * (bLS + cS) / (aS + bS + cS) - 1 = (1 - d) * (bLS - aS - bS) / (aS + bS + cS) := by
  field_simp
  ring

end MeanCaptureTimeOfAnOxide
